import Mathlib

/-!
# Local charges and average inversion charge in a pMOS transistor

A long-channel silicon pMOS transistor in a uniformly doped n-well is in strong inversion, with a steady hole drift current and constant mobility. VG is the source potential minus the gate potential, VB the well potential minus the source potential, and v the drop of the channel potential below its source value. The surface potential relative to the well is −(ph + VB + v), with ph constant. co is the oxide capacitance per area, g = √(2qε_s N_D)/co the body-effect coefficient, al = 1 + g/(2√(ph + VB)), and fb the flat-band voltage. Per area, qgl, qbl, qil and qo are the gate, depletion, inversion and fixed oxide-interface charges. et is the inversion charge per area at the drain divided by that at the source. Fs is its average over the channel length, divided by the same source value.
-/

open Real

namespace LocalChargesAndAverageInversionCharge

/-- The depletion charge per area, divided by the oxide capacitance per area, has the slope g/(2√(ph + VB)) with respect to the channel potential drop v at the source. -/
theorem depletion_charge_slope_at_source (g ph VB : ℝ) (hg : 0 < g) (hph : 0 < ph) (hVB : 0 < VB) :
    deriv (fun v ↦ g * √(ph + VB + v)) 0 = g / (2 * √(ph + VB)) := by
  have hder : HasDerivAt (fun v ↦ g * √(ph + VB + v)) _ 0 :=
    (((hasDerivAt_id' _).const_add (ph + VB)).sqrt (by positivity)).const_mul g
  rw [hder.deriv]
  ring

/-- With the depletion charge taken as linear in v, the expressions for the gate, depletion and inversion charges per area add up to zero together with the fixed oxide charge. -/
theorem local_charges_sum_to_zero (al v g ph VB co VG fb qo qbl qgl qil : ℝ) (hal : 0 < al) (hv : 0 < v) (hg : 0 < g)
    (hph : 0 < ph) (hVB : 0 < VB) (hco : 0 < co) (hVG : 0 < VG)
    (eqbl : qbl = co * (g * √(ph + VB) + (al - 1) * v))
    (eqgl : qgl = co * ((-VG) - VB - (fb + qo / co) + (ph + VB + v)))
    (eqil : qil = co * (VG - (ph - fb + g * √(ph + VB)) - al * v)) :
    qgl + qbl + qil + qo = 0 := by
  subst eqil eqgl eqbl
  field_simp
  ring

/-- The length average of the inversion charge minus the mean of its source and drain values is (1 − et)²/(6(1 + et)), in units of the source value. -/
theorem length_average_minus_end_average (et Fs : ℝ) (het : 0 < et) (eFs : Fs = 2 / 3 * (1 + et + et ^ 2) / (1 + et)) :
    Fs - (1 + et) / 2 = (1 - et) ^ 2 / (6 * (1 + et)) := by
  subst eFs
  field_simp
  ring

/-- Taking the mean of the source and drain values as the average inversion charge gives a result too low by the fraction (1 − et)²/(4(1 + et + et²)) of the length average. -/
theorem relative_error_of_end_average (et Fs : ℝ) (het : 0 < et) (eFs : Fs = 2 / 3 * (1 + et + et ^ 2) / (1 + et)) :
    (Fs - (1 + et) / 2) / Fs = (1 - et) ^ 2 / (4 * (1 + et + et ^ 2)) := by
  subst eFs
  field_simp
  ring

end LocalChargesAndAverageInversionCharge
